import Mathlib

/-!
# Continuum cavity at a TiO₂(110) surface: polarization energy and threshold height

A TiO₂ slab lies in a liquid with linear, local susceptibility ch; e0 is the vacuum permittivity and D the electric displacement. With polarization P and field E = (D − P)/e0, the electrostatic energy density is P²/(2·e0·ch) + e0·E²/2. Stationarity gives P = e0·ch·E, that is, P = ch·D/(1 + ch).

Outside the slab the electron density decays exponentially with decay length L and reaches the cavity threshold n_c = e0·K/(e²L²) at height z_c. Here e is the elementary charge and K the energy amplitude fitted to band-edge shifts. Readings Q count the electrons per surface cell of area S beyond heights whose mean is z̄. Then z_c − z̄ = L·(b1 + log L), where b1 = mean(log Q) − log(S·e0·K/e²). Logarithms are natural, and lengths are in a fixed unit.
-/

open Real

namespace ContinuumCavityAtATioSurface

/-- For positive D, ch and e0, the polarization and field energy densities at P = ch·D/(1 + ch) add up to D²/(2·e0·(1 + ch)). -/
theorem energy_density_at_stationary_polarization (D ch e0 : ℝ) (hD : 0 < D) (hch : 0 < ch) (he0 : 0 < e0) :
    (ch * D / (1 + ch)) ^ 2 / (2 * e0 * ch) + (D - ch * D / (1 + ch)) ^ 2 / (2 * e0) = D ^ 2 / (2 * e0 * (1 + ch)) := by
  field_simp
  ring

/-- For positive L and fixed positive b1, L times the derivative of z_c − z̄ = L·(b1 + log L) with respect to L, that is, its derivative with respect to log L, equals z_c − z̄ + L. -/
theorem threshold_height_derivative_wrt_log_decay_length (L b1 : ℝ) (hL : 0 < L) (hb1 : 0 < b1) :
    L * deriv (fun L ↦ L * (b1 + log L)) L = L * (b1 + log L) + L := by
  have hder : HasDerivAt (fun L ↦ L * (b1 + log L)) _ L :=
    (hasDerivAt_id' _).fun_mul (((hasDerivAt_id' _).log (by positivity)).const_add b1)
  rw [hder.deriv]
  field_simp

end ContinuumCavityAtATioSurface
